import Mathlib

/-!
# Nucleation of SiGe clusters on a mask from Si and Ge adatoms

Si and Ge adatoms, dilute at constant densities aS, aG, nucleate on a square lattice of site density n0. They have diffusion coefficients dS, dG and binding factors cS, cG = exp(ε/kT), with additive binding energies ε. Dimers split or capture an adatom; trimers are stable. Adatoms and dimers have species-independent capture numbers s1, s2. SiSi, SiGe, GeGe dimers form at rates K1, K2, K3 per area; each splits at rate g1, g2, g3 respectively and captures at rate Gs. Nt is the SiSi density at time t. Js is the steady nucleation rate, J2s its value with equilibrium dimers. For equilibrated critical clusters of size ii, the rate is proportional to (dS·aS+dG·aG)(cS·aS+cG·aG)^ii. The Ge probability is pp per equilibrium cluster site and qq for the completing atom; yy is the mean Ge fraction of new nuclei.
-/

open Real

namespace NucleationOfSigeClustersOnA

/-- The formation rate of SiGe dimers divided by their splitting rate equals their equilibrium density 4·n0·(cS·aS/n0)·(cG·aG/n0). -/
theorem mixed_dimer_detailed_balance (aS aG dS dG cS cG n0 s1 K2 g2 : ℝ) (haS : 0 < aS) (haG : 0 < aG) (hdS : 0 < dS)
    (hdG : 0 < dG) (hcS : 0 < cS) (hcG : 0 < cG) (hn0 : 0 < n0) (hs1 : 0 < s1)
    (eK2 : K2 = s1 * (dS + dG) * aS * aG) (eg2 : g2 = s1 * (dS + dG) * n0 / (4 * cS * cG)) :
    K2 / g2 = 4 * n0 * (cS * aS / n0) * (cG * aG / n0) := by
  subst eg2 eK2
  field_simp

/-- The SiSi dimer density Nt = K1/(g1 + Gs)·(1 − exp(−(g1 + Gs)·t)) satisfies the rate equation dNt/dt = K1 − (g1 + Gs)·Nt for t > 0. -/
theorem sisi_dimer_transient_solves_rate_equation (aS aG dS dG cS n0 s1 s2 t Gs K1 g1 Nt : ℝ) (haS : 0 < aS) (haG : 0 < aG) (hdS : 0 < dS)
    (hdG : 0 < dG) (hcS : 0 < cS) (hn0 : 0 < n0) (hs1 : 0 < s1) (hs2 : 0 < s2) (ht : 0 < t)
    (eGs : Gs = s2 * (dS * aS + dG * aG)) (eK1 : K1 = s1 * dS * aS ^ 2)
    (eg1 : g1 = s1 * dS * n0 / (2 * cS ^ 2))
    (eNt : Nt = K1 / (g1 + Gs) * (1 - exp ((-(g1 + Gs)) * t))) :
    deriv (fun t ↦ s1 * dS * aS ^ 2 / (s1 * dS * n0 / (2 * cS ^ 2) + s2 * (dS * aS + dG * aG)) * (1 - exp ((-(s1 * dS * n0 / (2 * cS ^ 2) + s2 * (dS * aS + dG * aG))) * t))) t = K1 - (g1 + Gs) * Nt := by
  subst eNt eg1 eK1 eGs
  have hder : HasDerivAt (fun t ↦ s1 * dS * aS ^ 2 / (s1 * dS * n0 / (2 * cS ^ 2) + s2 * (dS * aS + dG * aG)) * (1 - exp ((-(s1 * dS * n0 / (2 * cS ^ 2) + s2 * (dS * aS + dG * aG))) * t))) _ t :=
    (((hasDerivAt_id' _).const_mul (-(s1 * dS * n0 / (2 * cS ^ 2) + s2 * (dS * aS + dG * aG)))).exp.const_sub 1).const_mul (s1 * dS * aS ^ 2 / (s1 * dS * n0 / (2 * cS ^ 2) + s2 * (dS * aS + dG * aG)))
  rw [hder.deriv]
  field_simp
  ring

/-- The steady nucleation rate, Gs times the sum of the three steady dimer densities, equals J2s times the sum of w/(1 + Gs/g) over SiSi, SiGe and GeGe. Here g is the splitting rate of each kind and w its equilibrium share: (1 − pp)², 2·pp·(1 − pp) and pp² respectively. -/
theorem steady_rate_eq_product_form_times_weighted_sum (aS aG dS dG cS cG n0 s1 s2 Gs J2s Js g1 g2 g3 pp : ℝ) (haS : 0 < aS) (haG : 0 < aG)
    (hdS : 0 < dS) (hdG : 0 < dG) (hcS : 0 < cS) (hcG : 0 < cG) (hn0 : 0 < n0) (hs1 : 0 < s1)
    (hs2 : 0 < s2) (eGs : Gs = s2 * (dS * aS + dG * aG))
    (eJ2s : J2s = 2 * s2 / n0 * (dS * aS + dG * aG) * (cS * aS + cG * aG) ^ 2)
    (eJs : Js = 1 ^ 3 * (s2 * (dS * aS + dG * aG)) * (s1 * dS * aS ^ 2 / (s1 * dS * n0 / (2 * cS ^ 2) + 1 * (s2 * (dS * aS + dG * aG))) + s1 * (dS + dG) * aS * aG / (s1 * (dS + dG) * n0 / (4 * cS * cG) + 1 * (s2 * (dS * aS + dG * aG))) + s1 * dG * aG ^ 2 / (s1 * dG * n0 / (2 * cG ^ 2) + 1 * (s2 * (dS * aS + dG * aG)))))
    (eg1 : g1 = s1 * dS * n0 / (2 * cS ^ 2)) (eg2 : g2 = s1 * (dS + dG) * n0 / (4 * cS * cG))
    (eg3 : g3 = s1 * dG * n0 / (2 * cG ^ 2)) (epp : pp = cG * aG / (cS * aS + cG * aG)) :
    Js = J2s * ((1 - pp) ^ 2 / (1 + Gs / g1) + 2 * pp * (1 - pp) / (1 + Gs / g2) + pp ^ 2 / (1 + Gs / g3)) := by
  subst epp eg3 eg2 eg1 eJs eJ2s eGs
  field_simp
  ring

/-- For critical size ii, aG times the aG-derivative of the logarithm of the density-dependent factor of the nucleation rate equals (ii + 1)·yy, the mean number of Ge atoms in a new nucleus. -/
theorem order_in_ge_eq_mean_ge_atoms_per_nucleus (aS aG dS dG cS cG ii pp qq yy : ℝ) (haS : 0 < aS) (haG : 0 < aG) (hdS : 0 < dS)
    (hdG : 0 < dG) (hcS : 0 < cS) (hcG : 0 < cG) (hii : 0 < ii)
    (epp : pp = cG * aG / (cS * aS + cG * aG)) (eqq : qq = dG * aG / (dS * aS + dG * aG))
    (eyy : yy = (ii * pp + qq) / (ii + 1)) :
    aG * deriv (fun aG ↦ log (dS * aS + dG * aG) + ii * log (cS * aS + cG * aG)) aG = (ii + 1) * yy := by
  subst eyy eqq epp
  have hder : HasDerivAt (fun aG ↦ log (dS * aS + dG * aG) + ii * log (cS * aS + cG * aG)) _ aG :=
    ((((hasDerivAt_id' _).const_mul dG).const_add (dS * aS)).log (by positivity)).fun_add (((((hasDerivAt_id' _).const_mul cG).const_add (cS * aS)).log (by positivity)).const_mul ii)
  rw [hder.deriv]
  field_simp
  ring

/-- For critical size ii, aS times the aS-derivative of the logarithm of the density-dependent factor of the nucleation rate equals (ii + 1)·(1 − yy), the mean number of Si atoms in a new nucleus. -/
theorem order_in_si_eq_mean_si_atoms_per_nucleus (aS aG dS dG cS cG ii pp qq yy : ℝ) (haS : 0 < aS) (haG : 0 < aG) (hdS : 0 < dS)
    (hdG : 0 < dG) (hcS : 0 < cS) (hcG : 0 < cG) (hii : 0 < ii)
    (epp : pp = cG * aG / (cS * aS + cG * aG)) (eqq : qq = dG * aG / (dS * aS + dG * aG))
    (eyy : yy = (ii * pp + qq) / (ii + 1)) :
    aS * deriv (fun aS ↦ log (dS * aS + dG * aG) + ii * log (cS * aS + cG * aG)) aS = (ii + 1) * (1 - yy) := by
  subst eyy eqq epp
  have hder : HasDerivAt (fun aS ↦ log (dS * aS + dG * aG) + ii * log (cS * aS + cG * aG)) _ aS :=
    ((((hasDerivAt_id' _).const_mul dS).add_const (dG * aG)).log (by positivity)).fun_add (((((hasDerivAt_id' _).const_mul cS).add_const (cG * aG)).log (by positivity)).const_mul ii)
  rw [hder.deriv]
  field_simp
  ring

/-- With dimers at their equilibrium densities, Ge joining SiSi and Si joining SiGe together produce Si₂Ge trimers at the fraction qq·(1 − pp)² + 2·(1 − qq)·pp·(1 − pp) of J2s. -/
theorem fraction_of_si2ge_nuclei (aS aG dS dG cS cG n0 s1 s2 J2s K1 K2 g1 g2 pp qq : ℝ) (haS : 0 < aS) (haG : 0 < aG)
    (hdS : 0 < dS) (hdG : 0 < dG) (hcS : 0 < cS) (hcG : 0 < cG) (hn0 : 0 < n0) (hs1 : 0 < s1)
    (hs2 : 0 < s2) (eJ2s : J2s = 2 * s2 / n0 * (dS * aS + dG * aG) * (cS * aS + cG * aG) ^ 2)
    (eK1 : K1 = s1 * dS * aS ^ 2) (eK2 : K2 = s1 * (dS + dG) * aS * aG)
    (eg1 : g1 = s1 * dS * n0 / (2 * cS ^ 2)) (eg2 : g2 = s1 * (dS + dG) * n0 / (4 * cS * cG))
    (epp : pp = cG * aG / (cS * aS + cG * aG)) (eqq : qq = dG * aG / (dS * aS + dG * aG)) :
    s2 * (dG * aG * K1 / g1 + dS * aS * K2 / g2) / J2s = qq * (1 - pp) ^ 2 + 2 * (1 - qq) * pp * (1 - pp) := by
  subst eqq epp eg2 eg1 eK2 eK1 eJ2s
  field_simp
  ring

/-- With dimers at their equilibrium densities, Si joining GeGe and Ge joining SiGe together produce SiGe₂ trimers at the fraction (1 − qq)·pp² + 2·qq·pp·(1 − pp) of J2s. -/
theorem fraction_of_sige2_nuclei (aS aG dS dG cS cG n0 s1 s2 J2s K2 K3 g2 g3 pp qq : ℝ) (haS : 0 < aS) (haG : 0 < aG)
    (hdS : 0 < dS) (hdG : 0 < dG) (hcS : 0 < cS) (hcG : 0 < cG) (hn0 : 0 < n0) (hs1 : 0 < s1)
    (hs2 : 0 < s2) (eJ2s : J2s = 2 * s2 / n0 * (dS * aS + dG * aG) * (cS * aS + cG * aG) ^ 2)
    (eK2 : K2 = s1 * (dS + dG) * aS * aG) (eK3 : K3 = s1 * dG * aG ^ 2)
    (eg2 : g2 = s1 * (dS + dG) * n0 / (4 * cS * cG)) (eg3 : g3 = s1 * dG * n0 / (2 * cG ^ 2))
    (epp : pp = cG * aG / (cS * aS + cG * aG)) (eqq : qq = dG * aG / (dS * aS + dG * aG)) :
    s2 * (dS * aS * K3 / g3 + dG * aG * K2 / g2) / J2s = (1 - qq) * pp ^ 2 + 2 * qq * pp * (1 - pp) := by
  subst eqq epp eg3 eg2 eK3 eK2 eJ2s
  field_simp
  ring

/-- Setting the Ge adatom density to zero at fixed Si adatom density multiplies the rate J2s by (1 − qq)·(1 − pp)². -/
theorem si_only_rate_as_fraction_of_alloy_rate (aS aG dS dG cS cG n0 s2 J2s pp qq : ℝ) (haS : 0 < aS) (haG : 0 < aG) (hdS : 0 < dS)
    (hdG : 0 < dG) (hcS : 0 < cS) (hcG : 0 < cG) (hn0 : 0 < n0) (hs2 : 0 < s2)
    (eJ2s : J2s = 2 * s2 / n0 * (dS * aS + dG * aG) * (cS * aS + cG * aG) ^ 2)
    (epp : pp = cG * aG / (cS * aS + cG * aG)) (eqq : qq = dG * aG / (dS * aS + dG * aG)) :
    2 * s2 / n0 * (dS * aS + dG * 0) * (cS * aS + cG * 0) ^ 2 / J2s = (1 - qq) * (1 - pp) ^ 2 := by
  subst eqq epp eJ2s
  field_simp
  ring

/-- Setting the Si adatom density to zero at fixed Ge adatom density multiplies the rate J2s by qq·pp². -/
theorem ge_only_rate_as_fraction_of_alloy_rate (aS aG dS dG cS cG n0 s2 J2s pp qq : ℝ) (haS : 0 < aS) (haG : 0 < aG) (hdS : 0 < dS)
    (hdG : 0 < dG) (hcS : 0 < cS) (hcG : 0 < cG) (hn0 : 0 < n0) (hs2 : 0 < s2)
    (eJ2s : J2s = 2 * s2 / n0 * (dS * aS + dG * aG) * (cS * aS + cG * aG) ^ 2)
    (epp : pp = cG * aG / (cS * aS + cG * aG)) (eqq : qq = dG * aG / (dS * aS + dG * aG)) :
    2 * s2 / n0 * (dS * 0 + dG * aG) * (cS * 0 + cG * aG) ^ 2 / J2s = qq * pp ^ 2 := by
  subst eqq epp eJ2s
  field_simp
  ring

/-- Halving the Si adatom density at fixed Ge adatom density multiplies the rate J2s by (1 + qq)·(1 + pp)²/8. -/
theorem rate_factor_on_halving_si_density (aS aG dS dG cS cG n0 s2 J2s pp qq : ℝ) (haS : 0 < aS) (haG : 0 < aG) (hdS : 0 < dS)
    (hdG : 0 < dG) (hcS : 0 < cS) (hcG : 0 < cG) (hn0 : 0 < n0) (hs2 : 0 < s2)
    (eJ2s : J2s = 2 * s2 / n0 * (dS * aS + dG * aG) * (cS * aS + cG * aG) ^ 2)
    (epp : pp = cG * aG / (cS * aS + cG * aG)) (eqq : qq = dG * aG / (dS * aS + dG * aG)) :
    2 * s2 / n0 * (dS * (aS / 2) + dG * aG) * (cS * (aS / 2) + cG * aG) ^ 2 / J2s = (1 + qq) * (1 + pp) ^ 2 / 8 := by
  subst eqq epp eJ2s
  field_simp
  ring

/-- Halving the Ge adatom density at fixed Si adatom density multiplies the rate J2s by (2 − qq)·(2 − pp)²/8. -/
theorem rate_factor_on_halving_ge_density (aS aG dS dG cS cG n0 s2 J2s pp qq : ℝ) (haS : 0 < aS) (haG : 0 < aG) (hdS : 0 < dS)
    (hdG : 0 < dG) (hcS : 0 < cS) (hcG : 0 < cG) (hn0 : 0 < n0) (hs2 : 0 < s2)
    (eJ2s : J2s = 2 * s2 / n0 * (dS * aS + dG * aG) * (cS * aS + cG * aG) ^ 2)
    (epp : pp = cG * aG / (cS * aS + cG * aG)) (eqq : qq = dG * aG / (dS * aS + dG * aG)) :
    2 * s2 / n0 * (dS * aS + dG * (aG / 2)) * (cS * aS + cG * (aG / 2)) ^ 2 / J2s = (2 - qq) * (2 - pp) ^ 2 / 8 := by
  subst eqq epp eJ2s
  field_simp
  ring

end NucleationOfSigeClustersOnA
